import Mathlib

/-!
# Derivatives of the saturation law for gamma-distributed site reactivity in atomic layer deposition

In one half-cycle of atomic layer deposition, a precursor at a prescribed, spatially uniform pressure reacts with a fixed stock of surface sites. The sites react independently and irreversibly with first-order kinetics. Each keeps a constant rate constant, drawn independently from a gamma distribution with mean k̄ and shape q; the standard deviation divided by the mean is 1/√q. The exposure X is the time integral of the precursor pressure, and x = k̄X is the dimensionless exposure. Averaging the survival probability of a site over the distribution gives the expected unreacted fraction u = (1 + x/q)^(−q). The theorems take this law as given and differentiate its natural logarithm, ln u = (−q) · log(1 + x/q), for q > 0 and x > 0.
-/

open Real

namespace DerivativesOfTheSaturationLawFor

/-- At fixed dimensionless exposure x, the derivative of ln u with respect to the shape q is y/(1 + y) − ln(1 + y), where y = x/q. -/
theorem deriv_log_unreacted_fraction_wrt_shape (q x : ℝ) (hq : 0 < q) (hx : 0 < x) :
    deriv (fun q ↦ (-q) * log (1 + x / q)) q = x / q / (1 + x / q) - log (1 + x / q) := by
  have hder : HasDerivAt (fun q ↦ (-q) * log (1 + x / q)) _ q :=
    (hasDerivAt_id' _).fun_neg.fun_mul ((((hasDerivAt_const _ x).fun_div (hasDerivAt_id' _) (by positivity)).const_add 1).log (by positivity))
  rw [hder.deriv]
  field_simp
  ring

/-- At fixed shape q, the slope of the unreacted fraction against the dimensionless exposure on logarithmic axes, x · d(ln u)/dx, equals −qx/(q + x). -/
theorem log_log_slope_of_unreacted_fraction_vs_exposure (q x : ℝ) (hq : 0 < q) (hx : 0 < x) :
    x * deriv (fun x ↦ (-q) * log (1 + x / q)) x = (-q) * x / (q + x) := by
  have hder : HasDerivAt (fun x ↦ (-q) * log (1 + x / q)) _ x :=
    ((((hasDerivAt_id' _).div_const q).const_add 1).log (by positivity)).const_mul (-q)
  rw [hder.deriv]
  field_simp

end DerivativesOfTheSaturationLawFor
